import Mathlib

/-!
# Nernst–Planck and Darken interdiffusion in a binary alloy

Metals A and B, in amounts u and w, form a solid solution with mean atomic fractions X and XB, site density cs and dilute vacancies; correlation effects are neglected. DA and DB are the tracer diffusivities, Phi is the thermodynamic factor d ln(activity of A)/d ln(atomic fraction of A), and th is k_BT. S is X·DA + XB·DB. The atomic fraction of A carries a small modulation a·sin(q·x) with amplitude a, wavenumber q and position x; dN is its derivative with respect to x. G0 is the gradient of the vacancy chemical potential taken for the case without vacancy sources or sinks, and JA0 and JB0 are the resulting fluxes of A and B in the lattice frame. Dnp is the Nernst–Planck interdiffusion coefficient, and Ddark is the Darken coefficient, which applies when sinks keep the vacancies at equilibrium.
-/

open Real

namespace NernstPlanckAndDarkenInterdiffusionIn

/-- With the vacancy potential gradient G0, the lattice-frame fluxes of A and B add up to zero, so there is no net vacancy flux. -/
theorem lattice_frame_fluxes_cancel (u w DA DB Phi q x a th cs X XB S dN G0 JA0 JB0 : ℝ) (hu : 0 < u) (hw : 0 < w)
    (hDA : 0 < DA) (hDB : 0 < DB) (hPhi : 0 < Phi) (hq : 0 < q) (hx : 0 < x) (ha : 0 < a)
    (hth : 0 < th) (hcs : 0 < cs) (eX : X = u / (u + w)) (eXB : XB = w / (u + w))
    (eS : S = X * DA + XB * DB) (edN : dN = deriv (fun x ↦ a * sin (q * x)) x)
    (eG0 : G0 = th * Phi * (DA - DB) * dN / S)
    (eJA0 : JA0 = (-cs) * DA * (Phi * dN - X * G0 / th))
    (eJB0 : JB0 = (-cs) * DB * ((-Phi) * dN - XB * G0 / th)) :
    JA0 + JB0 = 0 := by
  subst eJB0 eJA0 eG0 edN eS eXB eX
  have hder : HasDerivAt (fun x ↦ a * sin (q * x)) _ x :=
    ((hasDerivAt_id' _).const_mul q).sin.const_mul a
  rw [hder.deriv]
  field_simp
  ring

/-- With the vacancy potential gradient G0, the interdiffusion flux XB·JA0 − X·JB0 equals −cs·Dnp·dN, which is Fick's law with the Nernst–Planck coefficient. -/
theorem interdiffusion_flux_eq_nernst_planck (u w DA DB Phi q x a th cs X XB S Dnp dN G0 JA0 JB0 : ℝ) (hu : 0 < u) (hw : 0 < w)
    (hDA : 0 < DA) (hDB : 0 < DB) (hPhi : 0 < Phi) (hq : 0 < q) (hx : 0 < x) (ha : 0 < a)
    (hth : 0 < th) (hcs : 0 < cs) (eX : X = u / (u + w)) (eXB : XB = w / (u + w))
    (eS : S = X * DA + XB * DB) (eDnp : Dnp = DA * DB * Phi / S)
    (edN : dN = deriv (fun x ↦ a * sin (q * x)) x) (eG0 : G0 = th * Phi * (DA - DB) * dN / S)
    (eJA0 : JA0 = (-cs) * DA * (Phi * dN - X * G0 / th))
    (eJB0 : JB0 = (-cs) * DB * ((-Phi) * dN - XB * G0 / th)) :
    XB * JA0 - X * JB0 = (-cs) * Dnp * dN := by
  subst eJB0 eJA0 eG0 edN eDnp eS eXB eX
  have hder : HasDerivAt (fun x ↦ a * sin (q * x)) _ x :=
    ((hasDerivAt_id' _).const_mul q).sin.const_mul a
  rw [hder.deriv]
  field_simp
  ring

/-- The Darken coefficient minus the Nernst–Planck coefficient equals X·XB·(DA − DB)²·Phi/S. -/
theorem darken_sub_nernst_planck (u w DA DB Phi X XB Ddark S Dnp : ℝ) (hu : 0 < u) (hw : 0 < w) (hDA : 0 < DA)
    (hDB : 0 < DB) (hPhi : 0 < Phi) (eX : X = u / (u + w)) (eXB : XB = w / (u + w))
    (eDdark : Ddark = (XB * DA + X * DB) * Phi) (eS : S = X * DA + XB * DB)
    (eDnp : Dnp = DA * DB * Phi / S) :
    Ddark - Dnp = X * XB * (DA - DB) ^ 2 * Phi / S := by
  subst eDnp eS eDdark eXB eX
  field_simp
  ring

end NernstPlanckAndDarkenInterdiffusionIn
